import Mathlib

/-!
# Van der Waals gas: enthalpy, second virial coefficient and critical point

One mole of a van der Waals gas has the pressure Peq = Rg·T/(V − bb) − aa/V², where T is the temperature, V the molar volume and Rg the gas constant. The constant aa > 0 describes the attraction between the molecules, and bb > 0 is the covolume per mole. dPT is the derivative of the pressure with respect to T at constant V. Cv is the molar heat capacity at constant volume, taken as constant. The molar enthalpy is then Cv·T + Rg·T·V/(V − bb) − 2·aa/V, up to an additive constant. Bv = bb − aa/(Rg·T) is the second virial coefficient, the coefficient of 1/V in the expansion of Peq·V/(Rg·T) in powers of 1/V.
-/

open Real

namespace VanDerWaalsGasEnthalpySecond

/-- For the van der Waals gas, the temperature times the derivative of the pressure with respect to temperature at constant volume, minus the pressure, equals aa/V². -/
theorem temperature_times_pressure_slope_sub_pressure (aa bb V T Rg Peq dPT : ℝ) (haa : 0 < aa) (hbb : 0 < bb) (hV : 0 < V) (hT : 0 < T)
    (hRg : 0 < Rg) (hne : V - bb ≠ 0) (ePeq : Peq = Rg * T / (V - bb) - aa / V ^ 2)
    (edPT : dPT = deriv (fun T ↦ Rg * T / (V - bb) - aa / V ^ 2) T) :
    T * dPT - Peq = aa / V ^ 2 := by
  subst edPT ePeq
  have hder : HasDerivAt (fun T ↦ Rg * T / (V - bb) - aa / V ^ 2) _ T :=
    (((hasDerivAt_id' _).const_mul Rg).div_const (V - bb)).sub_const (aa / V ^ 2)
  rw [hder.deriv]
  ring

/-- The derivative of the van der Waals molar enthalpy with respect to the molar volume at constant temperature is 2·aa/V² − Rg·T·bb/(V − bb)². -/
theorem deriv_enthalpy_wrt_volume (aa bb V T Rg Cv : ℝ) (haa : 0 < aa) (hbb : 0 < bb) (hV : 0 < V) (hT : 0 < T)
    (hRg : 0 < Rg) (hCv : 0 < Cv) (hne : V - bb ≠ 0) (hne1 : (V - bb) ^ 2 ≠ 0) :
    deriv (fun V ↦ Cv * T + Rg * T * V / (V - bb) - 2 * aa / V) V = 2 * aa / V ^ 2 - Rg * T * bb / (V - bb) ^ 2 := by
  have hder : HasDerivAt (fun V ↦ Cv * T + Rg * T * V / (V - bb) - 2 * aa / V) _ V :=
    ((((hasDerivAt_id' _).const_mul (Rg * T)).fun_div ((hasDerivAt_id' _).sub_const bb) hne).const_add (Cv * T)).fun_sub ((hasDerivAt_const _ (2 * aa)).fun_div (hasDerivAt_id' _) (by positivity))
  rw [hder.deriv]
  ring

/-- For the second virial coefficient Bv = bb − aa/(Rg·T), the temperature times its temperature derivative, minus the coefficient itself, equals 2·aa/(Rg·T) − bb. -/
theorem temperature_times_deriv_virial_sub_virial (aa bb T Rg Bv : ℝ) (haa : 0 < aa) (hbb : 0 < bb) (hT : 0 < T) (hRg : 0 < Rg)
    (eBv : Bv = bb - aa / (Rg * T)) :
    T * deriv (fun T ↦ bb - aa / (Rg * T)) T - Bv = 2 * aa / (Rg * T) - bb := by
  subst eBv
  have hder : HasDerivAt (fun T ↦ bb - aa / (Rg * T)) _ T :=
    ((hasDerivAt_const _ aa).fun_div ((hasDerivAt_id' _).const_mul Rg) (by positivity)).const_sub bb
  rw [hder.deriv]
  field_simp
  ring

/-- On the van der Waals isotherm at the critical temperature 8·aa/(27·Rg·bb), the derivative of the pressure with respect to the molar volume is zero at the critical volume 3·bb. -/
theorem isotherm_slope_zero_at_critical_point (aa bb Rg : ℝ) (haa : 0 < aa) (hbb : 0 < bb) (hRg : 0 < Rg) (hne : 3 * bb - bb ≠ 0) :
    deriv (fun V ↦ Rg * (8 * aa / (27 * Rg * bb)) / (V - bb) - aa / V ^ 2) (3 * bb) = 0 := by
  have hder : HasDerivAt (fun V ↦ Rg * (8 * aa / (27 * Rg * bb)) / (V - bb) - aa / V ^ 2) _ (3 * bb) :=
    ((hasDerivAt_const _ (Rg * (8 * aa / (27 * Rg * bb)))).fun_div ((hasDerivAt_id' _).sub_const bb) (by positivity)).fun_sub ((hasDerivAt_const _ aa).fun_div ((hasDerivAt_id' _).fun_pow 2) (by positivity))
  rw [hder.deriv]
  field_simp
  ring

/-- At the critical temperature 8·aa/(27·Rg·bb) and the critical molar volume 3·bb, the van der Waals pressure is aa/(27·bb²). -/
theorem pressure_at_critical_point (aa bb Rg : ℝ) (haa : 0 < aa) (hbb : 0 < bb) (hRg : 0 < Rg) (hne : 3 * bb - bb ≠ 0) :
    Rg * (8 * aa / (27 * Rg * bb)) / (3 * bb - bb) - aa / (3 * bb) ^ 2 = aa / (27 * bb ^ 2) := by
  field_simp
  ring

end VanDerWaalsGasEnthalpySecond
